import Mathlib

/-!
# Self-energy of an interacting impurity: moment expansion and the isolated Hubbard atom

An impurity level ξ, measured from the chemical potential, has the Green function G(z) at frequency z. The Dyson equation 1/G = z − ξ − Δ − Σ defines the self-energy Σ, where Δ is the hybridisation with a bath.

At large z, with y = 1/z, one has zG = 1 + ma·y + mb·y² + mc·y³ + …, where ma, mb and mc are the first, second and third moments of the spectral function.

For the isolated Hubbard atom, Δ = 0. Here x = z − ξ, Us is the on-site repulsion U, and p is the mean occupancy of the opposite spin. The atomic Green function G = (1 − p)/x + p/(x − Us) is taken as a premise, and Σ = x − 1/G. All variables in the theorems are real.
-/

open Real

namespace SelfEnergyOfAnInteractingImpurity

/-- For positive moments ma, mb and mc, the reciprocal of the truncated series 1 + ma·y + mb·y² + mc·y³ for zG has derivative −ma with respect to y = 1/z at y = 0. -/
theorem inverse_moment_series_slope_eq_neg_first_moment (ma mb mc : ℝ) (hma : 0 < ma) (hmb : 0 < mb) (hmc : 0 < mc)
    (hne : 1 + ma * 0 + mb * 0 ^ 2 + mc * 0 ^ 3 ≠ 0) :
    deriv (fun y ↦ 1 / (1 + ma * y + mb * y ^ 2 + mc * y ^ 3)) 0 = -ma := by
  have hder : HasDerivAt (fun y ↦ 1 / (1 + ma * y + mb * y ^ 2 + mc * y ^ 3)) _ 0 :=
    (hasDerivAt_const _ 1).fun_div (((((hasDerivAt_id' _).const_mul ma).const_add 1).fun_add (((hasDerivAt_id' _).fun_pow 2).const_mul mb)).fun_add (((hasDerivAt_id' _).fun_pow 3).const_mul mc)) (by positivity)
  rw [hder.deriv]
  ring

/-- For positive x, Us and p and non-zero denominators, the self-energy x − 1/G of the isolated Hubbard atom equals the Hartree term Us·p plus a single pole term with residue Us²·p(1 − p) at x = Us(1 − p). -/
theorem hubbard_atom_self_energy_eq_hartree_plus_single_pole (x Us p : ℝ) (hx : 0 < x) (hUs : 0 < Us) (hp : 0 < p)
    (hne : (1 - p) / x + p / (x - Us) ≠ 0) (hne1 : x - Us ≠ 0) (hne2 : x - Us * (1 - p) ≠ 0) :
    x - 1 / ((1 - p) / x + p / (x - Us)) = Us * p + Us ^ 2 * p * (1 - p) / (x - Us * (1 - p)) := by
  grind

end SelfEnergyOfAnInteractingImpurity
